import Mathlib

/-!
# Carrier currents and stored charge in a p-i-n diode

The middle region of a forward-biased p-i-n diode holds equal electron and hole densities n. Current flows in one dimension along x, from the p⁺ end to the n⁺ end. Mobilities are constant, the Einstein relation holds, and carriers recombine only in this region, with lifetime tq.

The electron and hole mobilities are m1 and m2, vt is the thermal voltage k_BT/e, q the elementary charge e, J the total current density, Ef the electric field and g = dn/dx the density gradient.

In the steady density profile, x is measured from the middle of the region, d is half the region's length, L is the ambipolar diffusion length and b = (m1 − m2)/(m1 + m2).

For a current step into an initially empty region, k is the constant current after the step, t the time since the step and Qt the stored hole charge at time t.
-/

open Real

namespace CarrierCurrentsAndStoredChargeIn

/-- With the field Ef inserted, the hole current density is the fraction m2/(m1 + m2) of J minus q·Dₐ·g. Here Dₐ = 2·vt·m1·m2/(m1 + m2) is the ambipolar diffusion coefficient. -/
theorem hole_current_density_eq_drift_share_sub_ambipolar_diffusion (m1 m2 vt n g J q Ef : ℝ) (hm1 : 0 < m1) (hm2 : 0 < m2) (hvt : 0 < vt) (hn : 0 < n)
    (hg : 0 < g) (hJ : 0 < J) (hq : 0 < q)
    (eEf : Ef = J / (q * (m1 + m2) * n) - vt * (m1 - m2) / (m1 + m2) * g / n) :
    q * m2 * n * Ef - q * vt * m2 * g = m2 * J / (m1 + m2) - q * 2 * vt * m1 * m2 / (m1 + m2) * g := by
  subst eEf
  field_simp
  ring

/-- With the same field inserted, the electron current density is the fraction m1/(m1 + m2) of J plus q·Dₐ·g, where Dₐ = 2·vt·m1·m2/(m1 + m2). -/
theorem electron_current_density_eq_drift_share_add_ambipolar_diffusion (m1 m2 vt n g J q Ef : ℝ) (hm1 : 0 < m1) (hm2 : 0 < m2) (hvt : 0 < vt) (hn : 0 < n)
    (hg : 0 < g) (hJ : 0 < J) (hq : 0 < q)
    (eEf : Ef = J / (q * (m1 + m2) * n) - vt * (m1 - m2) / (m1 + m2) * g / n) :
    q * m1 * n * Ef + q * vt * m1 * g = m1 * J / (m1 + m2) + q * 2 * vt * m1 * m2 / (m1 + m2) * g := by
  subst eEf
  field_simp
  ring

/-- The dimensionless density profile cosh(x/L)/sinh(d/L) − b·sinh(x/L)/cosh(d/L) has the slope (1 − b)/L with respect to x at the n⁺ end, x = d. -/
theorem density_profile_slope_at_n_end (d L b : ℝ) (hd : 0 < d) (hL : 0 < L) (hb : 0 < b) :
    deriv (fun x ↦ cosh (x / L) / sinh (d / L) - b * sinh (x / L) / cosh (d / L)) d = (1 - b) / L := by
  have hder : HasDerivAt (fun x ↦ cosh (x / L) / sinh (d / L) - b * sinh (x / L) / cosh (d / L)) _ d :=
    (((hasDerivAt_id' _).div_const L).cosh.div_const (sinh (d / L))).fun_sub ((((hasDerivAt_id' _).div_const L).sinh.const_mul b).div_const (cosh (d / L)))
  rw [hder.deriv]
  field_simp

/-- The stored charge k·tq·(1 − exp(−t/tq)) changes in time at the rate k − Qt/tq, the supplied current minus the recombination rate of the charge. -/
theorem stored_charge_satisfies_charge_balance (t k tq Qt : ℝ) (ht : 0 < t) (hk : 0 < k) (htq : 0 < tq)
    (eQt : Qt = k * tq * (1 - exp ((-t) / tq))) :
    deriv (fun t ↦ k * tq * (1 - exp ((-t) / tq))) t = k - Qt / tq := by
  subst eQt
  have hder : HasDerivAt (fun t ↦ k * tq * (1 - exp ((-t) / tq))) _ t :=
    (((hasDerivAt_id' _).fun_neg.div_const tq).exp.const_sub 1).const_mul (k * tq)
  rw [hder.deriv]
  field_simp
  ring

end CarrierCurrentsAndStoredChargeIn
